import Mathlib

/-!
# Cubic approximants of an icosahedral quasicrystal: tile volumes and phason strain

The q/p approximant of the icosahedral rhombohedral tiling is built by replacing the golden ratio tau = τ = (1 + √5)/2 by q/p in the normals of its grid planes. Lengths are in units of the rhombohedron edge. The factor l0 = 1/√(2 + τ) scales fivefold-axis vectors such as (1, τ, 0) to tile edges.

The following formulas are taken as given. The cubic cell has edge cell = 2(p + qτ)/√(2 + τ). It holds Npro = 12pq² + 4(q³ + p³) prolate rhombohedra, each of volume 2τ²·l0³, and Nobl = 12p²q + 4(q³ − p³) oblate rhombohedra, each of volume 2τ·l0³. The linear phason strain is ε = (q − pτ)/(p + qτ) times the unit matrix. The symbol r is the ratio q/p. In the theorems p, q and r are positive reals.
-/

open Real

namespace CubicApproximantsOfAnIcosahedralQuasicrystal

/-- The volumes of the Npro prolate and Nobl oblate rhombohedra of the q/p approximant add up to cell³, the volume of its cubic cell. -/
theorem tile_volumes_sum_to_cubic_cell_volume (p q Nobl Npro tau cell l0 : ℝ) (hp : 0 < p) (hq : 0 < q)
    (eNobl : Nobl = 12 * p ^ 2 * q + 4 * (q ^ 3 - p ^ 3))
    (eNpro : Npro = 12 * p * q ^ 2 + 4 * (q ^ 3 + p ^ 3)) (etau : tau = (1 + √5) / 2)
    (ecell : cell = 2 * (p + q * tau) / √(2 + tau)) (el0 : l0 = 1 / √(2 + tau)) :
    l0 ^ 3 * (2 * tau ^ 2 * Npro + 2 * tau * Nobl) = cell ^ 3 := by
  subst el0 ecell etau eNpro eNobl
  grind

/-- The Fibonacci step (p, q) → (q, p + q), written as (1, r) → (r, 1 + r), reverses the sign of the phason strain ε = (q − pτ)/(p + qτ) and divides its magnitude by τ². -/
theorem fibonacci_step_divides_strain_by_neg_tau_sq (r tau : ℝ) (hr : 0 < r) (etau : tau = (1 + √5) / 2) :
    (1 + r - r * ((1 + √5) / 2)) / (r + (1 + r) * ((1 + √5) / 2)) = (-((r - 1 * ((1 + √5) / 2)) / (1 + r * ((1 + √5) / 2)))) / tau ^ 2 := by
  subst etau
  grind

end CubicApproximantsOfAnIcosahedralQuasicrystal
